import Mathlib

/-!
# Rest voltage and state of charge of a lead-acid cell

A lead-acid cell has state of charge zs (1 when full) and charge capacity Qs. All the current drives the discharge reaction, which consumes one mole of sulfuric acid per mole of electrons, and the electrolyte volume Vs is constant. The fully relaxed rest voltage is assumed to be linear in the mean acid concentration, with slope ks; its value for the full cell is Us. Fs is the Faraday constant.

The state of charge is estimated as a linear combination of three voltage readings taken at rest, with weights w0, w1 and w2 in order of time. The reading errors are independent and have equal variance, so the variance of the estimate is that variance times w0² + w1² + w2².
-/

open Real

namespace RestVoltageAndStateOfCharge

/-- The derivative of the relaxed rest voltage with respect to the state of charge is the slope of the voltage-concentration law times the charge capacity, divided by the Faraday constant and the electrolyte volume. -/
theorem deriv_rest_voltage_wrt_state_of_charge (Us ks Qs Fs Vs zs : ℝ) (hUs : 0 < Us) (hks : 0 < ks) (hQs : 0 < Qs) (hFs : 0 < Fs)
    (hVs : 0 < Vs) (hzs : 0 < zs) :
    deriv (fun zs ↦ Us - ks * (1 - zs) * Qs / (Fs * Vs)) zs = ks * Qs / (Fs * Vs) := by
  have hder : HasDerivAt (fun zs ↦ Us - ks * (1 - zs) * Qs / (Fs * Vs)) _ zs :=
    (((((hasDerivAt_id' _).const_sub 1).const_mul ks).mul_const Qs).div_const (Fs * Vs)).const_sub Us
  rw [hder.deriv]
  ring

/-- For three readings, three times the sum of the squared weights minus the square of the sum of the weights equals the sum of the squared pairwise differences of the weights. -/
theorem three_mul_sum_sq_weights_sub_sq_sum_eq_sum_sq_differences (w0 w1 w2 : ℝ) :
    3 * (w0 ^ 2 + w1 ^ 2 + w2 ^ 2) - (w0 + w1 + w2) ^ 2 = (w0 - w1) ^ 2 + (w0 - w2) ^ 2 + (w1 - w2) ^ 2 := by
  ring

end RestVoltageAndStateOfCharge
